import Mathlib

/-!
# Low-energy light-by-light scattering in QED: from the Euler–Heisenberg term to the differential cross section

Photons scatter off photons through a loop of a Dirac fermion of mass ms and charge e; al = e²/4π (Heaviside–Lorentz units, ħ=c=1). A connected graph has nE external legs, nI internal lines, nV vertices and nL loops. For photon energies far below ms, the interaction is the Euler–Heisenberg term kap·[(E²−B²)²+7(E·B)²] in the electric and magnetic fields, with kap = e⁴/(360π²ms⁴). In the centre-of-momentum frame each photon has energy w, the scattering angle is th, and the Mandelstam variables are ss = 4w², tt = −2w²(1−cos th), uu = −2w²(1+cos th). The sixteen polarisation amplitudes are premises: −(3/2)kap·(ss²+tt²+uu²), (11/2)kap·ss², (11/2)kap·tt² and (11/2)kap·uu² each occur twice, and eight vanish. Mavg is the squared amplitude, summed over final and averaged over the four initial polarisations. The differential cross section dσ/dΩ is dsig, taken to be Mavg/(64π²ss).
-/

open Real

namespace LowEnergyLightByLightScattering

/-- If a spinor QED graph has nV = nE − 2 + 2nL vertices and nI = (3nV − nE)/2 internal lines, then nI − nV + 1 equals nL. -/
theorem loop_number_from_vertex_and_line_counts (nE nL nV nI : ℝ) (hnE : 0 < nE) (hnL : 0 < nL) (enV : nV = nE - 2 + 2 * nL)
    (enI : nI = (3 * nV - nE) / 2) :
    nI - nV + 1 = nL := by
  subst enI enV
  ring

/-- With e² = 4π·al, the Euler–Heisenberg coefficient e⁴/(360π²ms⁴) equals 2al²/(45ms⁴). -/
theorem euler_heisenberg_coefficient_in_terms_of_alpha (ms al : ℝ) (hms : 0 < ms) (hal : 0 < al) :
    (4 * π * al) ^ 2 / (360 * π ^ 2 * ms ^ 4) = 2 * al ^ 2 / (45 * ms ^ 4) := by
  field_simp
  ring

/-- For the Mandelstam variables of photon–photon scattering, the sum of the fourth powers is half the square of the sum of the squares. -/
theorem mandelstam_fourth_power_sum_eq_half_square_sum_squared (w th ss tt uu : ℝ) (hw : 0 < w) (ess : ss = 4 * w ^ 2)
    (ett : tt = (-2) * w ^ 2 * (1 - cos th)) (euu : uu = (-2) * w ^ 2 * (1 + cos th)) :
    ss ^ 4 + tt ^ 4 + uu ^ 4 = (ss ^ 2 + tt ^ 2 + uu ^ 2) ^ 2 / 2 := by
  subst euu ett ess
  ring

/-- The sum of the squares of the Mandelstam variables equals 8w⁴(3 + cos² th). -/
theorem mandelstam_square_sum_in_energy_and_angle (w th ss tt uu : ℝ) (hw : 0 < w) (ess : ss = 4 * w ^ 2)
    (ett : tt = (-2) * w ^ 2 * (1 - cos th)) (euu : uu = (-2) * w ^ 2 * (1 + cos th)) :
    ss ^ 2 + tt ^ 2 + uu ^ 2 = 8 * w ^ 4 * (3 + (cos th) ^ 2) := by
  subst euu ett ess
  ring

/-- The given polarisation amplitudes yield the averaged squared amplitude Mavg = (kap²/4)(9/2 + 121/4)(ss² + tt² + uu²)². -/
theorem averaged_squared_amplitude_in_mandelstam_variables (w kap th ss tt uu Mavg : ℝ) (hw : 0 < w) (hkap : 0 < kap) (ess : ss = 4 * w ^ 2)
    (ett : tt = (-2) * w ^ 2 * (1 - cos th)) (euu : uu = (-2) * w ^ 2 * (1 + cos th))
    (eMavg : Mavg = (2 * (3 / 2 * kap * (ss ^ 2 + tt ^ 2 + uu ^ 2)) ^ 2 + 2 * (11 / 2 * kap) ^ 2 * (ss ^ 4 + tt ^ 4 + uu ^ 4)) / 4) :
    Mavg = kap ^ 2 / 4 * (9 / 2 + 121 / 4) * (ss ^ 2 + tt ^ 2 + uu ^ 2) ^ 2 := by
  subst eMavg euu ett ess
  ring

/-- In terms of photon energy and scattering angle, the given polarisation amplitudes yield Mavg = 556·kap²·w⁸(3 + cos² th)². -/
theorem averaged_squared_amplitude_in_energy_and_angle (w kap th ss tt uu Mavg : ℝ) (hw : 0 < w) (hkap : 0 < kap) (ess : ss = 4 * w ^ 2)
    (ett : tt = (-2) * w ^ 2 * (1 - cos th)) (euu : uu = (-2) * w ^ 2 * (1 + cos th))
    (eMavg : Mavg = (2 * (3 / 2 * kap * (ss ^ 2 + tt ^ 2 + uu ^ 2)) ^ 2 + 2 * (11 / 2 * kap) ^ 2 * (ss ^ 4 + tt ^ 4 + uu ^ 4)) / 4) :
    Mavg = 556 * kap ^ 2 * w ^ 8 * (3 + (cos th) ^ 2) ^ 2 := by
  subst eMavg euu ett ess
  ring

/-- With the given polarisation amplitudes and the Euler–Heisenberg coefficient 2al²/(45ms⁴), the averaged squared amplitude divided by 64π²ss gives dsig = [139al⁴/(180π)²](w⁶/ms⁸)(3 + cos² th)². -/
theorem unpolarised_differential_cross_section_from_amplitudes (ms w al th ss dsig : ℝ) (hms : 0 < ms) (hw : 0 < w) (hal : 0 < al)
    (ess : ss = 4 * w ^ 2)
    (edsig : dsig = (2 * (3 / 2 * (2 * al ^ 2 / (45 * ms ^ 4)) * ((4 * w ^ 2) ^ 2 + ((-2) * w ^ 2 * (1 - cos th)) ^ 2 + ((-2) * w ^ 2 * (1 + cos th)) ^ 2)) ^ 2 + 2 * (11 / 2 * (2 * al ^ 2 / (45 * ms ^ 4))) ^ 2 * ((4 * w ^ 2) ^ 4 + ((-2) * w ^ 2 * (1 - cos th)) ^ 4 + ((-2) * w ^ 2 * (1 + cos th)) ^ 4)) / 4 / (64 * π ^ 2 * ss)) :
    dsig = 139 * al ^ 4 / (180 * π) ^ 2 * w ^ 6 / ms ^ 8 * (3 + (cos th) ^ 2) ^ 2 := by
  subst edsig ess
  field_simp
  ring

end LowEnergyLightByLightScattering
